import Mathlib

/-!
# Threshold gap of two floating-gate cells under a soft-program pulse

Two floating-gate cells differ only in their floating-gate charge, qf (fast cell) and qs (slow cell). Both get the same soft-program pulse at constant control-gate voltage vcg. Tf and Ts are their control-gate thresholds, VFf and VFs their floating-gate potentials during the pulse. cc is the capacitance to the control gate. The charge facing everything else is cr·V + qoff at floating-gate potential V during the pulse, and qstar at the read threshold, where V = vstar.

Electrons enter with a current proportional to exp(V/vs). al is cc/(cc + cr), gap the initial value of Ts − Tf, and rr = exp(−al·gap/vs). x is the pulse length divided by (cc + cr)·vs/I, with I the slow cell's initial gate current. The final gap is (vs/al)·ln((1 + x)/(rr + x)).
-/

open Real

namespace ThresholdGapOfTwoFloatingGate

/-- For positive values of the charges, the fast cell's floating-gate potential minus the slow cell's equals the coupling ratio cc/(cc + cr) times the threshold gap Ts − Tf. -/
theorem potential_gap_eq_coupling_ratio_mul_threshold_gap (cc cr vcg qf qs qoff vstar qstar Tf Ts VFf VFs : ℝ) (hcc : 0 < cc) (hcr : 0 < cr)
    (hvcg : 0 < vcg) (hqf : 0 < qf) (hqs : 0 < qs) (hqoff : 0 < qoff) (hvstar : 0 < vstar)
    (hqstar : 0 < qstar) (eTf : Tf = vstar + (qstar - qf) / cc)
    (eTs : Ts = vstar + (qstar - qs) / cc) (eVFf : VFf = (cc * vcg + qf - qoff) / (cc + cr))
    (eVFs : VFs = (cc * vcg + qs - qoff) / (cc + cr)) :
    VFf - VFs = cc / (cc + cr) * (Ts - Tf) := by
  subst eVFs eVFf eTs eTf
  field_simp
  ring

/-- The derivative of the final threshold gap with respect to the scaled pulse length x is −(vs/al)·(1 − rr)/((1 + x)(rr + x)). -/
theorem deriv_final_gap_wrt_scaled_pulse_length (x vs al gap rr : ℝ) (hx : 0 < x) (hvs : 0 < vs) (hal : 0 < al) (hgap : 0 < gap)
    (err : rr = exp ((-al) * gap / vs)) :
    deriv (fun x ↦ vs / al * log ((1 + x) / (exp ((-al) * gap / vs) + x))) x = (-(vs / al)) * (1 - rr) / ((1 + x) * (rr + x)) := by
  subst err
  have hder : HasDerivAt (fun x ↦ vs / al * log ((1 + x) / (exp ((-al) * gap / vs) + x))) _ x :=
    ((((hasDerivAt_id' _).const_add 1).fun_div ((hasDerivAt_id' _).const_add (exp ((-al) * gap / vs))) (by positivity)).log (by positivity)).const_mul (vs / al)
  rw [hder.deriv]
  field_simp
  ring

/-- At fixed scaled pulse length x, the derivative of the final threshold gap with respect to the initial gap is rr/(rr + x). -/
theorem deriv_final_gap_wrt_initial_gap (x vs al gap rr : ℝ) (hx : 0 < x) (hvs : 0 < vs) (hal : 0 < al) (hgap : 0 < gap)
    (err : rr = exp ((-al) * gap / vs)) :
    deriv (fun gap ↦ vs / al * log ((1 + x) / (exp ((-al) * gap / vs) + x))) gap = rr / (rr + x) := by
  subst err
  have hder : HasDerivAt (fun gap ↦ vs / al * log ((1 + x) / (exp ((-al) * gap / vs) + x))) _ gap :=
    (((hasDerivAt_const _ (1 + x)).fun_div ((((hasDerivAt_id' _).const_mul (-al)).div_const vs).exp.add_const x) (by positivity)).log (by positivity)).const_mul (vs / al)
  rw [hder.deriv]
  field_simp
  ring

end ThresholdGapOfTwoFloatingGate
